import Mathlib

/-!
# Pressure exponent of the polishing rate with frictional heating and temperature flashes

A model surface is polished at pressure p and fixed speed. The removal rate is r = 1/(Rc + Rm), with chemical resistance Rc = As·exp(Bs/T) and mechanical resistance Rm = Ms/p. The rate constant is k = A·exp(−Bs/T); Bs = E/R is activation energy over gas constant, and As = 1/(hA), h being the thickness removed per wipe. Friction raises the base temperature Tz to T = Tz + b·p. With flashes, T is the mean and the instantaneous rise is x = b·p·(1 + y), where y is pressure-independent, with mean zero and variance z. Fast flashes replace k by its average ⟨k⟩. Further, ths = θ = Bs·b·p/T² (the heating number), us = u = b·p/T, gs = g = θ(θ − 2u)/2, cs = p·dg/dp, and ws = Rc/(Rc + Rm) at T. The pressure exponent is n = p·d(ln r)/dp.
-/

open Real

namespace PressureExponentOfThePolishingRate

/-- For steady heating, the pressure exponent of the removal rate is n = (Rm + θ·Rc)/(Rc + Rm). -/
theorem steady_pressure_exponent (p Bs b Tz As Ms : ℝ) (hp : 0 < p) (hBs : 0 < Bs) (hb : 0 < b) (hTz : 0 < Tz)
    (hAs : 0 < As) (hMs : 0 < Ms) :
    p * deriv (fun p ↦ log (1 / (As * exp (Bs / (Tz + b * p)) + Ms / p))) p = (Ms / p + As * exp (Bs / (Tz + b * p)) * Bs * b * p / (Tz + b * p) ^ 2) / (As * exp (Bs / (Tz + b * p)) + Ms / p) := by
  have hder : HasDerivAt (fun p ↦ log (1 / (As * exp (Bs / (Tz + b * p)) + Ms / p))) _ p :=
    ((hasDerivAt_const _ 1).fun_div ((((hasDerivAt_const _ Bs).fun_div (((hasDerivAt_id' _).const_mul b).const_add Tz) (by positivity)).exp.const_mul As).fun_add ((hasDerivAt_const _ Ms).fun_div (hasDerivAt_id' _) (by positivity))) (by positivity)).log (by positivity)
  rw [hder.deriv]
  field_simp
  ring

/-- During a hot excursion y > 0, the Arrhenius exponent exceeds its value at the mean temperature by Bs/T − Bs/(Tz + b·p·(1 + y)) = θy/(1 + uy). -/
theorem arrhenius_exponent_change_in_hot_excursion (p Bs b Tz y : ℝ) (hp : 0 < p) (hBs : 0 < Bs) (hb : 0 < b) (hTz : 0 < Tz) (hy : 0 < y) :
    Bs / (Tz + b * p) - Bs / (Tz + b * p * (1 + y)) = Bs * b * p / (Tz + b * p) ^ 2 * y / (1 + y * b * p / (Tz + b * p)) := by
  field_simp
  ring

/-- The ratio k/k(T) = exp[θy/(1 + uy)] has derivative θ with respect to the fluctuation y at y = 0. -/
theorem rate_constant_ratio_slope_eq_heating_number (ths us : ℝ) (hths : 0 < ths) (hus : 0 < us) (hne : 1 + us * 0 ≠ 0) :
    deriv (fun y ↦ exp (ths * y / (1 + us * y))) 0 = ths := by
  have hder : HasDerivAt (fun y ↦ exp (ths * y / (1 + us * y))) _ 0 :=
    (((hasDerivAt_id' _).const_mul ths).fun_div (((hasDerivAt_id' _).const_mul us).const_add 1) (by positivity)).exp
  rw [hder.deriv]
  norm_num

/-- The relative temperature rise u = b·p/T satisfies p·du/dp = u(1 − u). -/
theorem pressure_derivative_of_relative_temperature_rise (p b Tz : ℝ) (hp : 0 < p) (hb : 0 < b) (hTz : 0 < Tz) :
    p * deriv (fun p ↦ b * p / (Tz + b * p)) p = b * p / (Tz + b * p) * (1 - b * p / (Tz + b * p)) := by
  have hder : HasDerivAt (fun p ↦ b * p / (Tz + b * p)) _ p :=
    ((hasDerivAt_id' _).const_mul b).fun_div (((hasDerivAt_id' _).const_mul b).const_add Tz) (by positivity)
  rw [hder.deriv]
  field_simp

/-- The heating number satisfies p·dθ/dp = θ(1 − 2u). -/
theorem pressure_derivative_of_heating_number (p Bs b Tz : ℝ) (hp : 0 < p) (hBs : 0 < Bs) (hb : 0 < b) (hTz : 0 < Tz) :
    p * deriv (fun p ↦ Bs * b * p / (Tz + b * p) ^ 2) p = Bs * b * p / (Tz + b * p) ^ 2 * (1 - 2 * b * p / (Tz + b * p)) := by
  have hder : HasDerivAt (fun p ↦ Bs * b * p / (Tz + b * p) ^ 2) _ p :=
    ((hasDerivAt_id' _).const_mul (Bs * b)).fun_div ((((hasDerivAt_id' _).const_mul b).const_add Tz).fun_pow 2) (by positivity)
  rw [hder.deriv]
  field_simp
  ring

/-- The coefficient g = θ(θ − 2u)/2 satisfies p·dg/dp = θ[θ(1 − 2u) − u(2 − 3u)]. -/
theorem pressure_derivative_of_fluctuation_coefficient (p Bs b Tz : ℝ) (hp : 0 < p) (hBs : 0 < Bs) (hb : 0 < b) (hTz : 0 < Tz) :
    p * deriv (fun p ↦ Bs * b * p / (Tz + b * p) ^ 2 * (Bs * b * p / (Tz + b * p) ^ 2 - 2 * b * p / (Tz + b * p)) / 2) p = Bs * b * p / (Tz + b * p) ^ 2 * (Bs * b * p / (Tz + b * p) ^ 2 * (1 - 2 * (b * p / (Tz + b * p))) - b * p / (Tz + b * p) * (2 - 3 * (b * p / (Tz + b * p)))) := by
  have hder : HasDerivAt (fun p ↦ Bs * b * p / (Tz + b * p) ^ 2 * (Bs * b * p / (Tz + b * p) ^ 2 - 2 * b * p / (Tz + b * p)) / 2) _ p :=
    ((((hasDerivAt_id' _).const_mul (Bs * b)).fun_div ((((hasDerivAt_id' _).const_mul b).const_add Tz).fun_pow 2) (by positivity)).fun_mul ((((hasDerivAt_id' _).const_mul (Bs * b)).fun_div ((((hasDerivAt_id' _).const_mul b).const_add Tz).fun_pow 2) (by positivity)).fun_sub (((hasDerivAt_id' _).const_mul (2 * b)).fun_div (((hasDerivAt_id' _).const_mul b).const_add Tz) (by positivity)))).div_const 2
  rw [hder.deriv]
  field_simp
  ring

/-- Take the first-order forms G = 1 + gs·z for ⟨k⟩/k(T) and Θ = ths + cs·z for p·d(ln⟨k⟩)/dp, with ths, gs, cs and ws positive. Then the pressure exponent n = 1 + ws·(Θ − 1)/[ws + (1 − ws)·G] has derivative ws·[cs + (1 − ws)(1 − ths)·gs] with respect to the variance z at z = 0. -/
theorem pressure_exponent_slope_in_flash_variance (ths gs cs ws : ℝ) (hths : 0 < ths) (hgs : 0 < gs) (hcs : 0 < cs) (hws : 0 < ws)
    (hne : ws + (1 - ws) * (1 + gs * 0) ≠ 0) :
    deriv (fun z ↦ 1 + ws / (ws + (1 - ws) * (1 + gs * z)) * (ths + cs * z - 1)) 0 = ws * (cs + (1 - ws) * (1 - ths) * gs) := by
  have hder : HasDerivAt (fun z ↦ 1 + ws / (ws + (1 - ws) * (1 + gs * z)) * (ths + cs * z - 1)) _ 0 :=
    (((hasDerivAt_const _ ws).fun_div (((((hasDerivAt_id' _).const_mul gs).const_add 1).const_mul (1 - ws)).const_add ws) (by positivity)).fun_mul ((((hasDerivAt_id' _).const_mul cs).const_add ths).sub_const 1)).const_add 1
  rw [hder.deriv]
  ring

/-- For a positive temperature rise x, the instantaneous heating number Bs·x/(Tz + x)² has derivative Bs·(Tz − x)/(Tz + x)³ with respect to x. -/
theorem derivative_of_instantaneous_heating_number (Bs Tz x : ℝ) (hBs : 0 < Bs) (hTz : 0 < Tz) (hx : 0 < x) :
    deriv (fun x ↦ Bs * x / (Tz + x) ^ 2) x = Bs * (Tz - x) / (Tz + x) ^ 3 := by
  have hder : HasDerivAt (fun x ↦ Bs * x / (Tz + x) ^ 2) _ x :=
    ((hasDerivAt_id' _).const_mul Bs).fun_div (((hasDerivAt_id' _).const_add Tz).fun_pow 2) (by positivity)
  rw [hder.deriv]
  field_simp
  ring

end PressureExponentOfThePolishingRate
